import Mathlib

/-!
# Poole–Frenkel and Schottky barrier lowering: two-site and continuum models

An electron escapes into a dielectric of permittivity ε in a uniform field F, either from a trap that is neutral when filled (Poole–Frenkel) or from a plane metal electrode (Schottky). At distance x along the field's force, its potential energy is U_PF(x) = −C/x − qFx or U_S(x) = −C/(4x) − qFx, respectively, with elementary charge q and C = q²/(4πε). The barrier lowering is minus the highest potential energy on the path, which is either continuous or restricted to two sites at distances aa and 2·aa.

In the theorems, s is a distance, Cs = C and g = qF. The energy unit is ws = C/(4·aa), and ff = 4qF·aa²/C is the reduced field, so C = 4·aa·ws and qF = ws·ff/aa. All these variables are positive.
-/

open Real

namespace PooleFrenkelAndSchottkyBarrierLowering

/-- The potential energy at distance 2s from the trap is twice that at distance s from the electrode: U_PF(2s) = 2·U_S(s). -/
theorem trap_energy_at_double_distance_eq_twice_electrode_energy (s Cs g : ℝ) (hs : 0 < s) (hCs : 0 < Cs) (hg : 0 < g) :
    (-Cs) / (2 * s) - g * (2 * s) = 2 * ((-Cs) / (4 * s) - g * s) := by
  ring

/-- For the electrode, the potential energy at the inner site aa is −ws·(1 + ff). -/
theorem electrode_energy_at_inner_site (aa ws ff : ℝ) (haa : 0 < aa) (hws : 0 < ws) (hff : 0 < ff) :
    (-(4 * aa * ws)) / (4 * aa) - ws * ff / aa * aa = (-ws) * (1 + ff) := by
  field_simp
  ring

/-- For the electrode, the potential energy at the outer site 2·aa is −ws·(1/2 + 2·ff). -/
theorem electrode_energy_at_outer_site (aa ws ff : ℝ) (haa : 0 < aa) (hws : 0 < ws) (hff : 0 < ff) :
    (-(4 * aa * ws)) / (4 * (2 * aa)) - ws * ff / aa * (2 * aa) = (-ws) * (1 / 2 + 2 * ff) := by
  field_simp
  ring

/-- For the trap, the potential energy at the inner site aa is −ws·(4 + ff). -/
theorem trap_energy_at_inner_site (aa ws ff : ℝ) (haa : 0 < aa) (hws : 0 < ws) (hff : 0 < ff) :
    (-(4 * aa * ws)) / aa - ws * ff / aa * aa = (-ws) * (4 + ff) := by
  field_simp
  ring

/-- For the trap, the potential energy at the outer site 2·aa is −ws·(2 + 2·ff). -/
theorem trap_energy_at_outer_site (aa ws ff : ℝ) (haa : 0 < aa) (hws : 0 < ws) (hff : 0 < ff) :
    (-(4 * aa * ws)) / (2 * aa) - ws * ff / aa * (2 * aa) = (-ws) * (2 + 2 * ff) := by
  field_simp
  ring

/-- At the outer site, the ratio of the trap's potential energy to the electrode's, taken to be nonzero, is 2 + 2·(1 − 2·ff)/(1 + 4·ff). -/
theorem trap_to_electrode_energy_ratio_at_outer_site (aa ws ff : ℝ) (haa : 0 < aa) (hws : 0 < ws) (hff : 0 < ff)
    (hne : (-(4 * aa * ws)) / (4 * (2 * aa)) - ws * ff / aa * (2 * aa) ≠ 0) :
    ((-(4 * aa * ws)) / (2 * aa) - ws * ff / aa * (2 * aa)) / ((-(4 * aa * ws)) / (4 * (2 * aa)) - ws * ff / aa * (2 * aa)) = 2 + 2 * (1 - 2 * ff) / (1 + 4 * ff) := by
  grind

/-- At the inner site, the ratio of the trap's potential energy to the electrode's, taken to be nonzero, is 2 − (ff − 2)/(1 + ff). -/
theorem trap_to_electrode_energy_ratio_at_inner_site (aa ws ff : ℝ) (haa : 0 < aa) (hws : 0 < ws) (hff : 0 < ff)
    (hne : (-(4 * aa * ws)) / (4 * aa) - ws * ff / aa * aa ≠ 0) :
    ((-(4 * aa * ws)) / aa - ws * ff / aa * aa) / ((-(4 * aa * ws)) / (4 * aa) - ws * ff / aa * aa) = 2 - (ff - 2) / (1 + ff) := by
  grind

/-- The derivative of the electrode's potential energy U_S with respect to x vanishes at x = aa/√ff. -/
theorem electrode_energy_stationary_point (aa ws ff : ℝ) (haa : 0 < aa) (hws : 0 < ws) (hff : 0 < ff) :
    deriv (fun x ↦ (-(4 * aa * ws)) / (4 * x) - ws * ff / aa * x) (aa / √ff) = 0 := by
  have hder : HasDerivAt (fun x ↦ (-(4 * aa * ws)) / (4 * x) - ws * ff / aa * x) _ (aa / √ff) :=
    ((hasDerivAt_const _ (-(4 * aa * ws))).fun_div ((hasDerivAt_id' _).const_mul 4) (by positivity)).fun_sub ((hasDerivAt_id' _).const_mul (ws * ff / aa))
  rw [hder.deriv]
  grind

/-- The derivative of the trap's potential energy U_PF with respect to x vanishes at x = 2·aa/√ff. -/
theorem trap_energy_stationary_point (aa ws ff : ℝ) (haa : 0 < aa) (hws : 0 < ws) (hff : 0 < ff) :
    deriv (fun x ↦ (-(4 * aa * ws)) / x - ws * ff / aa * x) (2 * aa / √ff) = 0 := by
  have hder : HasDerivAt (fun x ↦ (-(4 * aa * ws)) / x - ws * ff / aa * x) _ (2 * aa / √ff) :=
    ((hasDerivAt_const _ (-(4 * aa * ws))).fun_div (hasDerivAt_id' _) (by positivity)).fun_sub ((hasDerivAt_id' _).const_mul (ws * ff / aa))
  rw [hder.deriv]
  grind

/-- At its stationary point x = aa/√ff, the electrode's potential energy is −2·ws·√ff. -/
theorem electrode_energy_at_stationary_point (aa ws ff : ℝ) (haa : 0 < aa) (hws : 0 < ws) (hff : 0 < ff) :
    (-(4 * aa * ws)) / (4 * (aa / √ff)) - ws * ff / aa * (aa / √ff) = (-2) * ws * √ff := by
  field_simp
  rw [Real.sq_sqrt (by positivity)]
  ring

/-- At its stationary point x = 2·aa/√ff, the trap's potential energy is −4·ws·√ff. -/
theorem trap_energy_at_stationary_point (aa ws ff : ℝ) (haa : 0 < aa) (hws : 0 < ws) (hff : 0 < ff) :
    (-(4 * aa * ws)) / (2 * aa / √ff) - ws * ff / aa * (2 * aa / √ff) = (-4) * ws * √ff := by
  field_simp
  rw [Real.sq_sqrt (by positivity)]
  ring

/-- The factor (1 + ff)/(2√ff), which is the ratio of the two-site to the continuum lowering for 1/2 ≤ ff ≤ 2, can be written as 1 + (1 − √ff)²/(2√ff). -/
theorem two_site_to_continuum_factor_eq_one_add_square_term (ff : ℝ) (hff : 0 < ff) :
    (1 + ff) / (2 * √ff) = 1 + (1 - √ff) ^ 2 / (2 * √ff) := by
  grind

end PooleFrenkelAndSchottkyBarrierLowering
